import Mathlib

/-!
# Vapour deposition through a stagnant gas layer

A trace vapour in a carrier gas at rest and at uniform temperature deposits on a flat surface. It diffuses in steady state, by Fick's law, through a stagnant layer of thickness dl with constant diffusivity Dg. At the outer edge of the layer its concentration is held at Cb. A molecule that hits the surface stays for good with probability st and otherwise returns to the gas. At the surface, the part of the velocity distribution that is even in the normal velocity is Maxwellian, and vb is the mean thermal speed.

Jf is the net flux toward the surface, in molecules per area and time. A resistance is a concentration difference per flux: dl/Dg for the layer and (4/(st·vb))·(1 − st/2) for the surface, where the difference is taken from zero concentration. The abbreviation sz stands for 4·Dg/(vb·dl), and phif for 1/(1 + sz·(1/st − 1/2)).
-/

open Real

namespace VapourDepositionThroughAStagnantGas

/-- If the arriving flux is larger than the Maxwellian one-sided flux by the fraction st/(2 − st), and the departing flux is smaller by the same fraction, then the ratio of departing to arriving flux is 1 − st. -/
theorem departing_to_arriving_ratio_eq_one_sub_sticking (st : ℝ) (hst : 0 < st) (hne : 1 + st / (2 - st) ≠ 0) (hne1 : 2 - st ≠ 0) :
    (1 - st / (2 - st)) / (1 + st / (2 - st)) = 1 - st := by
  field_simp
  ring

/-- At the sticking probability 4·Dg/(vb·dl + 2·Dg), the surface resistance equals the layer resistance dl/Dg. -/
theorem surface_resistance_eq_layer_resistance_at_crossover (vb Dg dl : ℝ) (hvb : 0 < vb) (hDg : 0 < Dg) (hdl : 0 < dl) :
    4 / (4 * Dg / (vb * dl + 2 * Dg) * vb) * (1 - 4 * Dg / (vb * dl + 2 * Dg) / 2) = dl / Dg := by
  field_simp
  ring

/-- If the flux Jf is Cb divided by the sum of the layer and surface resistances, then its ratio to the diffusion limit Dg·Cb/dl is phif. -/
theorem flux_over_diffusion_limit_eq_phif (st vb Dg dl Cb Jf sz phif : ℝ) (hst : 0 < st) (hvb : 0 < vb) (hDg : 0 < Dg)
    (hdl : 0 < dl) (hCb : 0 < Cb) (hne : dl / Dg + 4 / (st * vb) * (1 - st / 2) ≠ 0)
    (hne1 : 1 + sz * (1 / st - 1 / 2) ≠ 0)
    (eJf : Jf = Cb / (dl / Dg + 4 / (st * vb) * (1 - st / 2)))
    (esz : sz = 4 * Dg / (vb * dl)) (ephif : phif = 1 / (1 + sz * (1 / st - 1 / 2))) :
    Jf * dl / (Dg * Cb) = phif := by
  subst ephif esz eJf
  field_simp

end VapourDepositionThroughAStagnantGas
